import Mathlib

/-!
# Newton steps and characteristic curvature for a junction driven through a resistor

A junction at voltage v carries the current I = js·(exp(v/b)−1), where js is the saturation current and b is the ideality factor times the thermal voltage. A source of voltage vs drives it through a resistance rr; the operating point V* is the zero of the residual f = I+(v−vs)/rr. Newton's method takes the step Δ = −f/f′. The current update instead moves to v+b·ln(1+Δ/b), where the junction carries the linearized circuit's current. The scaled error is u = (v−V*)/b, and gm is rr times the junction's differential conductance at V*, so the scaled residual rr·f/b equals u+gm·(exp(u)−1). The characteristic is drawn as the curve (v, r0·I), where r0 is the plot's voltage-to-current scale ratio. Its slope is s = r0·js·exp(v/b)/b and its radius of curvature is b·(1+s²)^(3/2)/s. All parameters and s are positive.
-/

open Real

namespace NewtonStepsAndCharacteristicCurvatureFor

/-- At a forward voltage v > 0, the differential conductance dI/dv of the junction equals (I + js)/b. -/
theorem junction_differential_conductance (v b js : ℝ) (hv : 0 < v) (hb : 0 < b) (hjs : 0 < js) :
    deriv (fun v ↦ js * (exp (v / b) - 1)) v = (js * (exp (v / b) - 1) + js) / b := by
  have hder : HasDerivAt (fun v ↦ js * (exp (v / b) - 1)) _ v :=
    (((hasDerivAt_id' _).div_const b).exp.sub_const 1).const_mul js
  rw [hder.deriv]
  ring

/-- For v > 0 and f′ ≠ 0, the Newton step −f/f′ equals (vs − v − rr·I)/(1 + rr·g), where g = js·exp(v/b)/b is the junction's differential conductance. -/
theorem newton_step_formula (v b js rr vs : ℝ) (hv : 0 < v) (hb : 0 < b) (hjs : 0 < js) (hrr : 0 < rr) (hvs : 0 < vs)
    (hne : deriv (fun v ↦ js * (exp (v / b) - 1) + (v - vs) / rr) v ≠ 0) :
    (-(js * (exp (v / b) - 1) + (v - vs) / rr)) / deriv (fun v ↦ js * (exp (v / b) - 1) + (v - vs) / rr) v = (vs - v - rr * js * (exp (v / b) - 1)) / (1 + rr * js * exp (v / b) / b) := by
  have hder : HasDerivAt (fun v ↦ js * (exp (v / b) - 1) + (v - vs) / rr) _ v :=
    ((((hasDerivAt_id' _).div_const b).exp.sub_const 1).const_mul js).fun_add (((hasDerivAt_id' _).sub_const vs).div_const rr)
  rw [hder.deriv]
  field_simp
  ring

/-- A Newton step from a scaled error u > 0, at which the derivative of the scaled residual is nonzero, leaves the scaled error gm·(1 + (u − 1)·exp(u))/(1 + gm·exp(u)). -/
theorem scaled_error_after_newton_step (u gm : ℝ) (hu : 0 < u) (hgm : 0 < gm) (hne : deriv (fun u ↦ u + gm * (exp u - 1)) u ≠ 0) :
    u - (u + gm * (exp u - 1)) / deriv (fun u ↦ u + gm * (exp u - 1)) u = gm * (1 + (u - 1) * exp u) / (1 + gm * exp u) := by
  have hder : HasDerivAt (fun u ↦ u + gm * (exp u - 1)) _ u :=
    (hasDerivAt_id' _).fun_add (((hasDerivAt_id' _).exp.sub_const 1).const_mul gm)
  rw [hder.deriv]
  field_simp
  ring

/-- For u > 0, the factor 1 + (u − 1)·exp(u) in the numerator of the error after a Newton step has the derivative u·exp(u) with respect to u. -/
theorem deriv_newton_error_numerator_factor (u : ℝ) (hu : 0 < u) :
    deriv (fun u ↦ 1 + (u - 1) * exp u) u = u * exp u := by
  have hder : HasDerivAt (fun u ↦ 1 + (u - 1) * exp u) _ u :=
    (((hasDerivAt_id' _).sub_const 1).fun_mul (hasDerivAt_id' _).exp).const_add 1
  rw [hder.deriv]
  ring

/-- For u > 0 and a nonzero derivative of the scaled residual, exp(u)·(1 + Δ/b) equals (1 + gm − u)/(gm + exp(−u)). The left side is the exponential of the scaled error after a current update, where that update is defined. -/
theorem exp_scaled_error_after_current_update (u gm : ℝ) (hu : 0 < u) (hgm : 0 < gm) (hne : deriv (fun u ↦ u + gm * (exp u - 1)) u ≠ 0) :
    exp u * (1 - (u + gm * (exp u - 1)) / deriv (fun u ↦ u + gm * (exp u - 1)) u) = (1 + gm - u) / (gm + exp (-u)) := by
  have hder : HasDerivAt (fun u ↦ u + gm * (exp u - 1)) _ u :=
    (hasDerivAt_id' _).fun_add (((hasDerivAt_id' _).exp.sub_const 1).const_mul gm)
  rw [hder.deriv]
  simp only [Real.exp_add, Real.exp_sub, Real.exp_neg]
  field_simp
  ring

/-- The scaled error after a Newton step, as a function of the scaled error u before it, has zero derivative at the operating point u = 0. -/
theorem newton_error_deriv_zero_at_operating_point (gm : ℝ) (hgm : 0 < gm) :
    deriv (fun u ↦ gm * (1 + (u - 1) * exp u) / (1 + gm * exp u)) 0 = 0 := by
  have hder : HasDerivAt (fun u ↦ gm * (1 + (u - 1) * exp u) / (1 + gm * exp u)) _ 0 :=
    (((((hasDerivAt_id' _).sub_const 1).fun_mul (hasDerivAt_id' _).exp).const_add 1).const_mul gm).fun_div (((hasDerivAt_id' _).exp.const_mul gm).const_add 1) (by positivity)
  rw [hder.deriv]
  norm_num

/-- For v > 0, the angle arctan(s) between the tangent of the characteristic and the voltage axis has the derivative s/(b·(1 + s²)) with respect to v, where s = r0·js·exp(v/b)/b. -/
theorem deriv_tangent_angle_wrt_voltage (v b js r0 : ℝ) (hv : 0 < v) (hb : 0 < b) (hjs : 0 < js) (hr0 : 0 < r0) :
    deriv (fun v ↦ arctan (r0 * js * exp (v / b) / b)) v = r0 * js * exp (v / b) / b / (b * (1 + (r0 * js * exp (v / b) / b) ^ 2)) := by
  have hder : HasDerivAt (fun v ↦ arctan (r0 * js * exp (v / b) / b)) _ v :=
    ((((hasDerivAt_id' _).div_const b).exp.const_mul (r0 * js)).div_const b).arctan
  rw [hder.deriv]
  field_simp

/-- The radius of curvature b·(1 + s²)^(3/2)/s has the derivative b·√(1 + s²)·(2s² − 1)/s² with respect to the slope s. -/
theorem deriv_curvature_radius_wrt_slope (b s : ℝ) (hb : 0 < b) (hs : 0 < s) :
    deriv (fun s ↦ b * (√(1 + s ^ 2)) ^ 3 / s) s = b * √(1 + s ^ 2) * (2 * s ^ 2 - 1) / s ^ 2 := by
  have hder : HasDerivAt (fun s ↦ b * (√(1 + s ^ 2)) ^ 3 / s) _ s :=
    ((((((hasDerivAt_id' _).fun_pow 2).const_add 1).sqrt (by positivity)).fun_pow 3).const_mul b).fun_div (hasDerivAt_id' _) (by positivity)
  rw [hder.deriv]
  grind

/-- For u > 0, dropping the 1 from the denominator 1 + gm·exp(u) of the scaled error after a Newton step gives M(u) = u − 1 + exp(−u), which does not contain gm. -/
theorem newton_error_without_denominator_one (u gm : ℝ) (hu : 0 < u) (hgm : 0 < gm) :
    gm * (1 + (u - 1) * exp u) / (gm * exp u) = u - 1 + exp (-u) := by
  simp only [Real.exp_add, Real.exp_sub, Real.exp_neg]
  field_simp
  ring

/-- For u > 0, the function M(u) = u − 1 + exp(−u) has the derivative 1 − exp(−u). -/
theorem deriv_newton_error_comparison_function (u : ℝ) (hu : 0 < u) :
    deriv (fun u ↦ u - 1 + exp (-u)) u = 1 - exp (-u) := by
  have hder : HasDerivAt (fun u ↦ u - 1 + exp (-u)) _ u :=
    ((hasDerivAt_id' _).sub_const 1).fun_add (hasDerivAt_id' _).fun_neg.exp
  rw [hder.deriv]
  ring

end NewtonStepsAndCharacteristicCurvatureFor
